import Mathlib

/-!
# Correlation factor of a gliding crowdion: two ratio identities

A crowdion, one extra atom in a close-packed row of a crystal, glides along the row in independent steps of one site, to either side with probability 1/2. The atoms keep their order. After n ≥ 1 steps the correlation factor of the atomic jumps is u_k = C(2k, k)/4^k, where k is the integer part of n/2. Successive values obey u_{k+1} = u_k (2k + 1)/(2k + 2). With this relation, the ratio of (k + 1)u_{k+1}² to k u_k² is (2k + 1)²/(4k(k + 1)), and the ratio of (k + 3/2)u_{k+1}² to (k + 1/2)u_k² is (2k + 1)(2k + 3)/(4(k + 1)²). The theorems rewrite these two expressions algebraically, with k any positive real number.
-/

open Real

namespace CorrelationFactorOfAGlidingCrowdion

/-- The expression for the ratio of successive values of k u_k² equals 1 plus 1/(4k(k + 1)). -/
theorem ratio_of_k_mul_u_sq_eq_one_add (k : ℝ) (hk : 0 < k) :
    (2 * k + 1) ^ 2 / (4 * k * (k + 1)) = 1 + 1 / (4 * k * (k + 1)) := by
  field_simp
  ring

/-- The expression for the ratio of successive values of (k + 1/2)u_k² equals 1 minus 1/(4(k + 1)²). -/
theorem ratio_of_k_add_half_mul_u_sq_eq_one_sub (k : ℝ) (hk : 0 < k) :
    (2 * k + 1) * (2 * k + 3) / (4 * (k + 1) ^ 2) = 1 - 1 / (4 * (k + 1) ^ 2) := by
  field_simp
  ring

end CorrelationFactorOfAGlidingCrowdion
